import Mathlib

/-!
# Reversal of a Verlet step and the work of the rounding force

A molecular-dynamics run of a silicon dioxide melt advances each coordinate by the Verlet rule with rounded forces. For one Cartesian component of one atom, xa is the previous coordinate and xb the present one, continued across the periodic boundary.

With coordinates in lattice units, the next coordinate is 2·xb − xa + gk, where gk is the rounded force term, fixed by the present positions.

With coordinates as lengths, the next coordinate is 2·xb − xa + hq²·(fq + eta)/mq. Here mq is the atom's mass, hq the time step, fq the unrounded force and eta the extra force due to rounding. A half-step velocity is the difference of two successive coordinates divided by hq.

In the theorems every symbol is a real number assumed positive, and no reduction modulo the box edge is made.
-/

open Real

namespace ReversalOfAVerletStepAnd

/-- A backward Verlet step from the next coordinate 2·xb − xa + gk, with the same present coordinate xb and the same force term gk, returns the previous coordinate xa. -/
theorem backward_step_recovers_previous_coordinate (xa xb gk : ℝ) (hxa : 0 < xa) (hxb : 0 < xb) (hgk : 0 < gk) :
    2 * xb - (2 * xb - xa + gk) + gk = xa := by
  ring

/-- In one Verlet step, the change in kinetic energy between the two half-step velocities equals the total force fq + eta times half the displacement from the previous coordinate to the next. -/
theorem kinetic_energy_change_eq_work_of_total_force (xa xb fq eta mq hq : ℝ) (hxa : 0 < xa) (hxb : 0 < xb) (hfq : 0 < fq) (heta : 0 < eta)
    (hmq : 0 < mq) (hhq : 0 < hq) :
    mq / (2 * hq ^ 2) * ((xb - xa + hq ^ 2 * (fq + eta) / mq) ^ 2 - (xb - xa) ^ 2) = (fq + eta) * (2 * xb - xa + hq ^ 2 * (fq + eta) / mq - xa) / 2 := by
  field_simp
  ring

/-- The work of the rounding force, eta times half the displacement from the previous coordinate to the next, equals eta·[xb − xa + hq²·(fq + eta)/(2·mq)]. -/
theorem work_of_rounding_force_in_one_step (xa xb fq eta mq hq : ℝ) (hxa : 0 < xa) (hxb : 0 < xb) (hfq : 0 < fq) (heta : 0 < eta)
    (hmq : 0 < mq) (hhq : 0 < hq) :
    eta * (2 * xb - xa + hq ^ 2 * (fq + eta) / mq - xa) / 2 = eta * (xb - xa + hq ^ 2 * (fq + eta) / (2 * mq)) := by
  ring

end ReversalOfAVerletStepAnd
